import Mathlib

/-!
# Stored charge in a p-i-n diode under a current ramp

A p-i-n diode carries the steady forward current density Jf until time t = 0, when the circuit starts to ramp the current density down as Jf − A·t, with the ramp rate A. Excess holes in the base recombine with the constant lifetime tl. The p⁺ contact passes no electron current and the n⁺ contact no hole current, displacement current is neglected, and the boundaries of the base stay in place while charge remains. Qs is the stored excess-hole charge per unit area at time t, given by tl·(Jf − A·t) + A·tl²·(1 − exp(−t/tl)) until it runs out. The reverse current is taken to peak at that moment. x is the time from the start of the ramp to that moment, divided by tl, and (1 − exp(−x))/x is then the magnitude of the peak reverse current density divided by A·x·tl.
-/

open Real

namespace StoredChargeInAPI

/-- The formula for the stored charge satisfies the charge balance: its time derivative is the current density Jf − A·t minus the recombination term Qs/tl. -/
theorem stored_charge_satisfies_charge_balance (t A Jf tl Qs : ℝ) (ht : 0 < t) (hA : 0 < A) (hJf : 0 < Jf) (htl : 0 < tl)
    (eQs : Qs = tl * (Jf - A * t) + A * tl ^ 2 * (1 - exp ((-t) / tl))) :
    deriv (fun t ↦ tl * (Jf - A * t) + A * tl ^ 2 * (1 - exp ((-t) / tl))) t = Jf - A * t - Qs / tl := by
  subst eQs
  have hder : HasDerivAt (fun t ↦ tl * (Jf - A * t) + A * tl ^ 2 * (1 - exp ((-t) / tl))) _ t :=
    ((((hasDerivAt_id' _).const_mul A).const_sub Jf).const_mul tl).fun_add ((((hasDerivAt_id' _).fun_neg.div_const tl).exp.const_sub 1).const_mul (A * tl ^ 2))
  rw [hder.deriv]
  field_simp
  ring

/-- At t = 0 the formula for the stored charge gives the steady forward value Jf·tl. -/
theorem stored_charge_at_ramp_start (A Jf tl : ℝ) (hA : 0 < A) (hJf : 0 < Jf) (htl : 0 < tl) :
    tl * (Jf - A * 0) + A * tl ^ 2 * (1 - exp ((-0) / tl)) = Jf * tl := by
  simp
  ring

/-- The time derivative of the stored-charge formula is −A·tl·(1 − exp(−t/tl)). -/
theorem deriv_stored_charge_during_ramp (t A Jf tl : ℝ) (ht : 0 < t) (hA : 0 < A) (hJf : 0 < Jf) (htl : 0 < tl) :
    deriv (fun t ↦ tl * (Jf - A * t) + A * tl ^ 2 * (1 - exp ((-t) / tl))) t = (-A) * tl * (1 - exp ((-t) / tl)) := by
  have hder : HasDerivAt (fun t ↦ tl * (Jf - A * t) + A * tl ^ 2 * (1 - exp ((-t) / tl))) _ t :=
    ((((hasDerivAt_id' _).const_mul A).const_sub Jf).const_mul tl).fun_add ((((hasDerivAt_id' _).fun_neg.div_const tl).exp.const_sub 1).const_mul (A * tl ^ 2))
  rw [hder.deriv]
  field_simp
  ring

/-- At the time Jf/A, when the current crosses zero, the formula for the stored charge gives A·tl²·(1 − exp(−Jf/(A·tl))). -/
theorem stored_charge_at_current_zero (A Jf tl : ℝ) (hA : 0 < A) (hJf : 0 < Jf) (htl : 0 < tl) :
    tl * (Jf - A * (Jf / A)) + A * tl ^ 2 * (1 - exp ((-(Jf / A)) / tl)) = A * tl ^ 2 * (1 - exp ((-Jf) / (A * tl))) := by
  field_simp
  ring

/-- The derivative of the peak-current ratio (1 − exp(−x))/x with respect to x is ((1 + x)·exp(−x) − 1)/x² for positive x. -/
theorem deriv_peak_current_ratio (x : ℝ) (hx : 0 < x) :
    deriv (fun x ↦ (1 - exp (-x)) / x) x = ((1 + x) * exp (-x) - 1) / x ^ 2 := by
  have hder : HasDerivAt (fun x ↦ (1 - exp (-x)) / x) _ x :=
    ((hasDerivAt_id' _).fun_neg.exp.const_sub 1).fun_div (hasDerivAt_id' _) (by positivity)
  rw [hder.deriv]
  ring

end StoredChargeInAPI
